import Mathlib

/-!
# Bending energy and bond spreading for two bowed wafers

Two wafers with spherical stress-free bows are bonded face to face. They are modelled as isotropic elastic plates with Poisson's ratio p.

In the first theorem, a and b are the wafers' bending coefficients, Young's modulus · thickness³/(12(1 − p)); q1 and q2 are their stress-free curvatures and k is their common curvature.

In the second, a wafer of Young's modulus m, thickness t and radius b is bent from curvature q2 (stress-free) to q1. Its mean stretching energy per area is taken as m·t·(q1² − q2²)²·b⁴/384.

The others treat identical wafers, one flat, bonded from the centre outwards, without stretching. Bond-front radius a and radial position x are in units of the wafer radius. The difference of the deflections has a slope that departs from the stress-free slope x by A·x + C/x, in scaled units. The area fraction behind the front is s = a².
-/

open Real

namespace BendingEnergyAndBondSpreadingFor

/-- The summed bending energy per area of two wafers at a common curvature is a square about the weighted mean of their stress-free curvatures, plus a term proportional to the square of the curvature mismatch. -/
theorem bending_energy_eq_square_add_mismatch (a b k q1 q2 : ℝ) (ha : 0 < a) (hb : 0 < b) (hk : 0 < k) (hq1 : 0 < q1) (hq2 : 0 < q2) :
    a * (k - q1) ^ 2 + b * (k - q2) ^ 2 = (a + b) * (k - (a * q1 + b * q2) / (a + b)) ^ 2 + a * b / (a + b) * (q1 - q2) ^ 2 := by
  field_simp
  ring

/-- The ratio of a wafer's stretching energy to its bending energy is (1 − p) times the square of the sum of its final and stress-free bows, divided by eight times the square of its thickness. -/
theorem stretching_to_bending_energy_ratio (p b q1 q2 m t : ℝ) (hp : 0 < p) (hb : 0 < b) (hq1 : 0 < q1) (hq2 : 0 < q2) (hm : 0 < m)
    (ht : 0 < t) (hne : m * t ^ 3 * (q1 - q2) ^ 2 / (12 * (1 - p)) ≠ 0)
    (hne1 : 12 * (1 - p) ≠ 0) :
    m * t * (q1 ^ 2 - q2 ^ 2) ^ 2 * b ^ 4 / 384 / (m * t ^ 3 * (q1 - q2) ^ 2 / (12 * (1 - p))) = (1 - p) * (q1 * b ^ 2 / 2 + q2 * b ^ 2 / 2) ^ 2 / (8 * t ^ 2) := by
  grind

/-- At the bond front, the slope departure is the negative of the stress-free slope, so the gap closes smoothly there. -/
theorem slope_departure_at_bond_front (a p : ℝ) (ha : 0 < a) (hp : 0 < p) (hne : a ^ 2 * (1 - p) + 1 + p ≠ 0) :
    (-a ^ 2) * (1 - p) / (a ^ 2 * (1 - p) + 1 + p) * a + (-a ^ 2) * (1 + p) / (a ^ 2 * (1 - p) + 1 + p) / a = -a := by
  field_simp
  ring

/-- The same slope departure gives zero radial bending moment at the free edge of the wafer. -/
theorem slope_departure_edge_moment_eq_zero (a p : ℝ) (ha : 0 < a) (hp : 0 < p) (hne : a ^ 2 * (1 - p) + 1 + p ≠ 0) :
    deriv (fun x ↦ (-a ^ 2) * (1 - p) / (a ^ 2 * (1 - p) + 1 + p) * x + (-a ^ 2) * (1 + p) / (a ^ 2 * (1 - p) + 1 + p) / x) 1 + p * ((-a ^ 2) * (1 - p) / (a ^ 2 * (1 - p) + 1 + p) * 1 + (-a ^ 2) * (1 + p) / (a ^ 2 * (1 - p) + 1 + p) / 1) / 1 = 0 := by
  have hder : HasDerivAt (fun x ↦ (-a ^ 2) * (1 - p) / (a ^ 2 * (1 - p) + 1 + p) * x + (-a ^ 2) * (1 + p) / (a ^ 2 * (1 - p) + 1 + p) / x) _ 1 :=
    ((hasDerivAt_id' _).const_mul ((-a ^ 2) * (1 - p) / (a ^ 2 * (1 - p) + 1 + p))).fun_add ((hasDerivAt_const _ ((-a ^ 2) * (1 + p) / (a ^ 2 * (1 - p) + 1 + p))).fun_div (hasDerivAt_id' _) (by positivity))
  rw [hder.deriv]
  ring

/-- For the elastic energy 2s/(1 + p + (1 − p)s), in units of the energy of the fully bonded pair, the derivative with respect to the area fraction s is 2/(1 + p) at the start of bonding. -/
theorem initial_cost_of_bonded_area (p : ℝ) (hp : 0 < p) (hne : 1 + p + (1 - p) * 0 ≠ 0) :
    deriv (fun s ↦ 2 * s / (1 + p + (1 - p) * s)) 0 = 2 / (1 + p) := by
  have hder : HasDerivAt (fun s ↦ 2 * s / (1 + p + (1 - p) * s)) _ 0 :=
    ((hasDerivAt_id' _).const_mul 2).fun_div (((hasDerivAt_id' _).const_mul (1 - p)).const_add (1 + p)) (by positivity)
  rw [hder.deriv]
  field_simp
  ring

end BendingEnergyAndBondSpreadingFor
